import Mathlib

/-!
# Random dimer adsorption on a row: empty start and adsorption rate

H₂ molecules adsorb dissociatively on an infinite, initially empty row of sites, each holding at most one H atom. Every pair of adjacent sites receives independent Poisson attempts at rate k; an attempt fills both sites if both are empty. Atoms neither hop nor desorb. The reduced time is tau = kt, written τ below.

The probability Pₙ that n consecutive sites are all empty obeys dPₙ/dτ = −(n − 1)Pₙ − 2Pₙ₊₁ with Pₙ(0) = 1. The solution, taken as given here, is Pₙ = exp[−(n − 1)τ − 2(1 − exp(−τ))]. In the theorems, n is the number of sites in the block, treated as a positive real number, and P1 = exp[−2(1 − exp(−τ))] is the probability that a given site is empty. The coverage, the mean number of H atoms per site, is θ = 1 − P1.
-/

open Real

namespace RandomDimerAdsorptionOnARow

/-- For every block length n > 0, the expression for the empty-block probability Pₙ equals 1 at reduced time zero. -/
theorem empty_block_probability_initially_one (n : ℝ) (hn : 0 < n) :
    exp ((-(n - 1)) * 0 - 2 * (1 - exp (-0))) = 1 := by
  norm_num

/-- At any reduced time τ > 0, the derivative of the coverage θ = 1 − exp[−2(1 − exp(−τ))] with respect to τ equals P1·(2 + ln P1), where P1 = 1 − θ is the probability that a site is empty. -/
theorem adsorption_rate_in_terms_of_empty_site_probability (tau P1 : ℝ) (htau : 0 < tau) (eP1 : P1 = exp ((-2) * (1 - exp (-tau)))) :
    deriv (fun tau ↦ 1 - exp ((-2) * (1 - exp (-tau)))) tau = P1 * (2 + log P1) := by
  subst eP1
  have hder : HasDerivAt (fun tau ↦ 1 - exp ((-2) * (1 - exp (-tau)))) _ tau :=
    (((hasDerivAt_id' _).fun_neg.exp.const_sub 1).const_mul (-2)).exp.const_sub 1
  rw [hder.deriv]
  simp
  ring

end RandomDimerAdsorptionOnARow
